import Mathlib

/-!
# Helicon and Trivelpiece-Gould waves: the dispersion relation as a quadratic

Helicon and Trivelpiece-Gould waves are electron waves in a magnetized plasma. Here the plasma is uniform, with cold, collisionless electrons and ions at rest, and the displacement current is neglected. A plane wave of angular frequency ω has the wavenumber K along the static magnetic field B₀ and the wavenumber q across it; k2 = q² + K² is the square of the total wavenumber. D = ω/ω_ce is the wave frequency divided by the electron cyclotron frequency ω_ce (also an angular frequency). W = eμ₀nω/B₀ has the dimension of a squared wavenumber, where e is the elementary charge, μ₀ the vacuum permeability and n the electron density. For D ≠ 1, the dispersion relation is (W + D·k2)² − K²·k2 = 0.
-/

open Real

namespace HeliconAndTrivelpieceGouldWavesThe

/-- The left-hand side of the dispersion relation, (W + D·k2)² − K²·k2, is a quadratic polynomial in the squared transverse wavenumber q², with the coefficients given here. -/
theorem dispersion_expression_as_quadratic_in_transverse_wavenumber_sq (D K W q k2 : ℝ) (hD : 0 < D) (hK : 0 < K) (hW : 0 < W) (hq : 0 < q)
    (ek2 : k2 = q ^ 2 + K ^ 2) :
    (W + D * k2) ^ 2 - K ^ 2 * k2 = D ^ 2 * q ^ 4 + (2 * D ^ 2 * K ^ 2 + 2 * D * W - K ^ 2) * q ^ 2 + (W + D * K ^ 2) ^ 2 - K ^ 4 := by
  subst ek2
  ring

/-- The discriminant of the dispersion relation, taken as a quadratic in the squared transverse wavenumber, equals K²(K² − 4DW). -/
theorem discriminant_of_dispersion_quadratic (D K W : ℝ) (hD : 0 < D) (hK : 0 < K) (hW : 0 < W) :
    (2 * D ^ 2 * K ^ 2 + 2 * D * W - K ^ 2) ^ 2 - 4 * D ^ 2 * ((W + D * K ^ 2) ^ 2 - K ^ 4) = K ^ 2 * (K ^ 2 - 4 * D * W) := by
  ring

end HeliconAndTrivelpieceGouldWavesThe
